import Mathlib

/-!
# Steady inhibitor coverage in area-selective deposition and its inference from uncalibrated signals

In area-selective deposition, each cycle is an inhibitor dose followed by precursor and coreactant pulses. Coverage is the occupied fraction of a fixed set of equivalent sites. A dose fills the fraction fs of the empty sites, and the fraction rs of the inhibitor survives both pulses; these fractions are constant. ts is the coverage just after a dose, lams = (1−fs)·rs the convergence factor, and ths = fs/(1−(1−fs)·rs) the steady coverage after a dose.

The signal is As times the coverage. xs is the reading after the first dose on a clean surface; ys and zs are the plateau readings after a dose and at cycle end. Their model values are As·fs, As·ths and rs·As·ths. DE = xs−(ys−zs) is the clean-surface uptake minus the steady uptake, in signal units. fE, rE and tE estimate fs, rs and ths from the readings.
-/

open Real

namespace SteadyInhibitorCoverageInAreaSelective

/-- If the fraction rs of the coverage ts survives and the next dose fills the fraction fs of the empty sites, the new coverage is fs + lams·ts. -/
theorem coverage_after_next_dose (fs rs ts lams : ℝ) (hfs : 0 < fs) (hrs : 0 < rs) (hts : 0 < ts)
    (elams : lams = (1 - fs) * rs) :
    rs * ts + fs * (1 - rs * ts) = fs + lams * ts := by
  subst elams
  ring

/-- Starting from the coverage ths, the loss during the pulses followed by the next dose gives ths again. -/
theorem steady_coverage_is_fixed_point (fs rs ths : ℝ) (hfs : 0 < fs) (hrs : 0 < rs) (hne : 1 - (1 - fs) * rs ≠ 0)
    (eths : ths = fs / (1 - (1 - fs) * rs)) :
    rs * ths + fs * (1 - rs * ths) = ths := by
  subst eths
  grind

/-- From one dose to the next, the deviation of the coverage from ths is multiplied by lams. -/
theorem deviation_from_steady_coverage_scales_by_convergence_factor (fs rs ts lams ths : ℝ) (hfs : 0 < fs) (hrs : 0 < rs) (hts : 0 < ts)
    (hne : 1 - (1 - fs) * rs ≠ 0) (elams : lams = (1 - fs) * rs)
    (eths : ths = fs / (1 - (1 - fs) * rs)) :
    rs * ts + fs * (1 - rs * ts) - ths = lams * (ts - ths) := by
  subst eths elams
  grind

/-- In the steady state, the fraction of sites still empty after a dose is (1 − fs)(1 − rs)/(1 − lams). -/
theorem open_fraction_in_steady_state (fs rs lams ths : ℝ) (hfs : 0 < fs) (hrs : 0 < rs) (hne : 1 - (1 - fs) * rs ≠ 0)
    (hne1 : 1 - lams ≠ 0) (elams : lams = (1 - fs) * rs)
    (eths : ths = fs / (1 - (1 - fs) * rs)) :
    1 - ths = (1 - fs) * (1 - rs) / (1 - lams) := by
  subst eths elams
  field_simp
  ring

/-- One minus the ratio of the first-dose signal As·fs to the plateau signal As·ths equals the convergence factor lams. -/
theorem convergence_factor_from_model_signals (fs rs As lams ths : ℝ) (hfs : 0 < fs) (hrs : 0 < rs) (hAs : 0 < As)
    (hne : 1 - (1 - fs) * rs ≠ 0) (hne1 : As * ths ≠ 0) (elams : lams = (1 - fs) * rs)
    (eths : ths = fs / (1 - (1 - fs) * rs)) :
    1 - As * fs / (As * ths) = lams := by
  subst eths elams
  field_simp
  ring

/-- When the three readings take their model values, 1 − (ys − xs)/zs equals the filling fraction fs, whatever the positive signal scale As. -/
theorem filling_fraction_from_model_signals (fs rs As ths : ℝ) (hfs : 0 < fs) (hrs : 0 < rs) (hAs : 0 < As)
    (hne : 1 - (1 - fs) * rs ≠ 0) (hne1 : rs * As * ths ≠ 0)
    (eths : ths = fs / (1 - (1 - fs) * rs)) :
    1 - (As * (fs / (1 - (1 - fs) * rs)) - As * fs) / (rs * As * ths) = fs := by
  subst eths
  field_simp
  ring

/-- The estimate fE = 1 − (ys − xs)/zs of the filling fraction equals the uptake difference DE divided by the end-of-cycle plateau reading zs. -/
theorem filling_estimate_eq_uptake_difference_ratio (xs ys zs DE fE : ℝ) (hxs : 0 < xs) (hys : 0 < ys) (hzs : 0 < zs)
    (eDE : DE = xs + zs - ys) (efE : fE = 1 - (ys - xs) / zs) :
    fE = DE / zs := by
  subst efE eDE
  field_simp
  ring

/-- When the three readings take their model values, xs·zs/(xs + zs − ys) equals As, the signal of a full layer. -/
theorem full_layer_signal_from_model_signals (fs rs As ths : ℝ) (hfs : 0 < fs) (hrs : 0 < rs) (hAs : 0 < As)
    (hne : 1 - (1 - fs) * rs ≠ 0)
    (hne1 : As * fs + rs * As * ths - As * (fs / (1 - (1 - fs) * rs)) ≠ 0)
    (eths : ths = fs / (1 - (1 - fs) * rs)) :
    As * fs * (rs * As * ths) / (As * fs + rs * As * ths - As * (fs / (1 - (1 - fs) * rs))) = As := by
  subst eths
  grind

/-- When the three readings take their model values, 1 − (ys − xs)(ys − zs)/(xs·zs) equals the steady coverage ths, whatever the positive signal scale As. -/
theorem steady_coverage_from_model_signals (fs rs As ths : ℝ) (hfs : 0 < fs) (hrs : 0 < rs) (hAs : 0 < As)
    (hne : 1 - (1 - fs) * rs ≠ 0) (hne1 : As * fs * (rs * As * ths) ≠ 0)
    (eths : ths = fs / (1 - (1 - fs) * rs)) :
    1 - (As * (fs / (1 - (1 - fs) * rs)) - As * fs) * (As * (fs / (1 - (1 - fs) * rs)) - rs * As * ths) / (As * fs * (rs * As * ths)) = ths := by
  subst eths
  field_simp
  ring

/-- The estimate tE = 1 − (ys − xs)(ys − zs)/(xs·zs) of the steady coverage equals ys·DE/(xs·zs). -/
theorem coverage_estimate_in_terms_of_uptake_difference (xs ys zs DE tE : ℝ) (hxs : 0 < xs) (hys : 0 < ys) (hzs : 0 < zs)
    (eDE : DE = xs + zs - ys) (etE : tE = 1 - (ys - xs) * (ys - zs) / (xs * zs)) :
    tE = ys * DE / (xs * zs) := by
  subst etE eDE
  field_simp
  ring

/-- At fixed zs, the derivative of the survival estimate rE = zs/ys with respect to the after-dose plateau reading ys is −rE/ys. -/
theorem survival_estimate_deriv_wrt_plateau_reading (ys zs rE : ℝ) (hys : 0 < ys) (hzs : 0 < zs) (erE : rE = zs / ys) :
    deriv (fun ys ↦ zs / ys) ys = (-rE) / ys := by
  subst erE
  have hder : HasDerivAt (fun ys ↦ zs / ys) _ ys :=
    (hasDerivAt_const _ zs).fun_div (hasDerivAt_id' _) (by positivity)
  rw [hder.deriv]
  ring

/-- At fixed ys, the derivative of the estimate 1 − xs/ys of the convergence factor with respect to the first reading xs is −1/ys. -/
theorem convergence_factor_estimate_deriv_wrt_first_reading (xs ys : ℝ) (hxs : 0 < xs) (hys : 0 < ys) :
    deriv (fun xs ↦ 1 - xs / ys) xs = (-1) / ys := by
  have hder : HasDerivAt (fun xs ↦ 1 - xs / ys) _ xs :=
    ((hasDerivAt_id' _).div_const ys).const_sub 1
  rw [hder.deriv]
  ring

end SteadyInhibitorCoverageInAreaSelective
